import Mathlib

/-!
# Residual charge of a surface cation and protonation of its surface groups

A surface cation of valence Z and coordination number n shares its charge equally among n bonds, so each bond carries the Pauling bond valence s = Z/n. Charges are in units of the elementary charge. An exposed cation lacks one ligand, and its other n − 1 bonds keep their valence. Filling the vacancy with OH⁻ or H₂O gives a surface group MOH of charge s − 1 or MOH₂ of charge s, with 0 < s < 1. These equivalent groups exchange protons with intrinsic protonation constant Kp. At dimensionless surface proton activity h, the fraction present as MOH₂ is Kp·h/(1 + Kp·h).
-/

open Real

namespace ResidualChargeOfASurfaceCation

/-- A cation of valence Z that has given away n − 1 of its n equal charge shares keeps a residual charge of Z/n, the valence of one bond. -/
theorem residual_charge_of_exposed_cation_eq_bond_valence (Z n : ℝ) (hZ : 0 < Z) (hn : 0 < n) :
    Z - (n - 1) * Z / n = Z / n := by
  field_simp
  ring

/-- At the surface proton activity (1 − s)/(s·Kp), the fraction of surface groups present as MOH₂ is 1 − s. -/
theorem protonated_fraction_eq_one_sub_bond_valence (Kp s : ℝ) (hKp : 0 < Kp) (hs : 0 < s) (hne : 1 + Kp * ((1 - s) / (s * Kp)) ≠ 0) :
    Kp * ((1 - s) / (s * Kp)) / (1 + Kp * ((1 - s) / (s * Kp))) = 1 - s := by
  field_simp
  ring

end ResidualChargeOfASurfaceCation
